import Mathlib

/-!
# Structural energy differences at equal repulsion in a tight-binding cluster model

Two cluster structures s = 1, 2 have the same atoms and electron count. Structure s has nₛ equal bonds with hopping integral −h, repulsion a·nₛ·h² and bond energy −bₛ·h. The repulsion coefficient a > 0 is common to both. The symbols g1 and g2 are the positive numbers bₛ/√nₛ for structures 1 and 2.

The following model results are taken as given. Minimising over h yields the equilibrium energies U₁ = −g1²/(4a) and U₂ = −g2²/(4a), so ΔU = U₂ − U₁ = (g1² − g2²)/(4a). Pettifor's structural energy difference theorem estimates ΔU by the bond energy of structure 2 minus that of structure 1, both at the equilibrium repulsion of structure 1. This estimate is ΔU_th = g1(g1 − g2)/(2a). The theorems are algebraic identities relating these expressions.
-/

open Real

namespace StructuralEnergyDifferencesAtEqualRepulsion

/-- The equilibrium energy difference (g1² − g2²)/(4a) equals the equal-repulsion estimate g1(g1 − g2)/(2a) minus the quadratic term (g1 − g2)²/(4a). -/
theorem energy_difference_eq_equal_repulsion_estimate_sub_square (a g1 g2 : ℝ) (ha : 0 < a) (hg1 : 0 < g1) (hg2 : 0 < g2) :
    (g1 ^ 2 - g2 ^ 2) / (4 * a) = g1 * (g1 - g2) / (2 * a) - (g1 - g2) ^ 2 / (4 * a) := by
  ring

/-- The relative energy difference ΔU/|U₁| = 1 − (g2/g1)² equals x − x²/4, where x = 2(1 − g2/g1) is the relative equal-repulsion estimate ΔU_th/|U₁|. -/
theorem relative_energy_difference_eq_estimate_sub_quarter_square (g1 g2 : ℝ) (hg1 : 0 < g1) (hg2 : 0 < g2) :
    1 - (g2 / g1) ^ 2 = 2 * (1 - g2 / g1) - (2 * (1 - g2 / g1)) ^ 2 / 4 := by
  ring

end StructuralEnergyDifferencesAtEqualRepulsion
